import Mathlib

/-!
# Steady surface disorder under repeated etch cycles

A thick crystal with a flat surface is etched in identical cycles. Each cycle removes a layer of thickness d, and its ion step adds disorder (the fraction of displaced atoms) g·exp(−z/l) at depth z below the new surface. Here g is the disorder added at the surface per ion step and l is the damage decay length. The increments add, disorder neither heals nor migrates, and any initial disorder vanishes at great depth.

Under these premises the disorder just after an ion step approaches the steady profile S·exp(−z/l), with steady surface disorder S = g/(1 − exp(−d/l)). The theorems take this expression as their starting point. The variable x = d/l is the removal per cycle in units of the damage length, so that S/g = 1/(1 − exp(−x)).
-/

open Real

namespace SteadySurfaceDisorderUnderRepeatedEtch

/-- For positive g, l and d and nonzero denominators, the derivative of the steady surface disorder g/(1 − exp(−d/l)) with respect to the removal per cycle d, at fixed g and l, equals −g·exp(−d/l)/(l·(1 − exp(−d/l))²). -/
theorem deriv_steady_surface_disorder_wrt_removal_per_cycle (g l d : ℝ) (hg : 0 < g) (hl : 0 < l) (hd : 0 < d) (hne : 1 - exp ((-d) / l) ≠ 0)
    (hne1 : l * (1 - exp ((-d) / l)) ^ 2 ≠ 0) :
    deriv (fun d ↦ g / (1 - exp ((-d) / l))) d = (-g) * exp ((-d) / l) / (l * (1 - exp ((-d) / l)) ^ 2) := by
  have hder : HasDerivAt (fun d ↦ g / (1 - exp ((-d) / l))) _ d :=
    (hasDerivAt_const _ g).fun_div (((hasDerivAt_id' _).fun_neg.div_const l).exp.const_sub 1) hne
  rw [hder.deriv]
  field_simp
  ring

/-- For x > 0 and nonzero denominators, the ratio 1/(1 − exp(−x)) of the steady surface disorder to that added by a single ion step equals 1 + 1/(exp(x) − 1). -/
theorem steady_disorder_ratio_eq_one_add_inv_exp_sub_one (x : ℝ) (hx : 0 < x) (hne : 1 - exp (-x) ≠ 0) (hne1 : exp x - 1 ≠ 0) :
    1 / (1 - exp (-x)) = 1 + 1 / (exp x - 1) := by
  simp only [Real.exp_add, Real.exp_sub, Real.exp_neg]
  field_simp
  ring

end SteadySurfaceDisorderUnderRepeatedEtch
